import Mathlib

/-!
# Boundary lines of a surface Pourbaix diagram

An electrode exchanges electrons, H⁺, water and ideal dilute metal ions (charge number z, logarithm of activity lna) with large reservoirs. U is its potential against the standard hydrogen electrode, ph the pH. GA and GB, independent of both, are Gibbs energies of equal areas of neutral terminations A and B. Turning A into B takes up m H⁺, n electrons, r metal ions and w water, with reaction Gibbs energy dG; forming adlayer B on clean A takes up x1 water and releases nu H⁺/e⁻ pairs. Chemical potentials: muH, muEl, muIon (H⁺, electron, metal ion), equal to muP, muE, muI at zero ph, U, lna; muW (water), muBk (bulk metal). At these zeros, dG is dG0 (dGv0 without electrons, Dk for the adlayer). Uline and phv are boundary potential and pH, UMs the metal's standard potential, q the elementary charge, kT the thermal energy.
-/

open Real

namespace BoundaryLinesOfASurfacePourbaix

/-- The slope of the boundary in the pH–U diagram, taken as minus the pH derivative of the reaction Gibbs energy divided by its U derivative, is −(m/n)·kT·ln 10/q. -/
theorem boundary_slope_from_gibbs_energy_derivatives (GA GB muP muE muI muW r w ph U lna m n kT q : ℝ) (hm : 0 < m) (hn : 0 < n)
    (hkT : 0 < kT) (hq : 0 < q)
    (hne : deriv (fun U ↦ GB - GA - m * (muP - kT * log 10 * ph) - n * (muE - q * U) - r * (muI + kT * lna) - w * muW) U ≠ 0) :
    (-deriv (fun ph ↦ GB - GA - m * (muP - kT * log 10 * ph) - n * (muE - q * U) - r * (muI + kT * lna) - w * muW) ph) / deriv (fun U ↦ GB - GA - m * (muP - kT * log 10 * ph) - n * (muE - q * U) - r * (muI + kT * lna) - w * muW) U = (-(m / n)) * kT * log 10 / q := by
  have hder1 : HasDerivAt (fun ph ↦ GB - GA - m * (muP - kT * log 10 * ph) - n * (muE - q * U) - r * (muI + kT * lna) - w * muW) _ ph :=
    (((((((hasDerivAt_id' _).const_mul (kT * log 10)).const_sub muP).const_mul m).const_sub (GB - GA)).sub_const (n * (muE - q * U))).sub_const (r * (muI + kT * lna))).sub_const (w * muW)
  have hder2 : HasDerivAt (fun U ↦ GB - GA - m * (muP - kT * log 10 * ph) - n * (muE - q * U) - r * (muI + kT * lna) - w * muW) _ U :=
    ((((((hasDerivAt_id' _).const_mul q).const_sub muE).const_mul n).const_sub (GB - GA - m * (muP - kT * log 10 * ph))).sub_const (r * (muI + kT * lna))).sub_const (w * muW)
  rw [hder1.deriv, hder2.deriv]
  ring

/-- At the potential Uline = −dG0/(n·q) − (m/n)·kT·ln 10·pH/q + (r/n)·kT·ln a/q, the Gibbs energy of converting A into B is zero. -/
theorem reaction_gibbs_energy_zero_at_boundary_potential (GA GB muP muE muI muW r w ph lna m n kT q dG0 Uline : ℝ) (hm : 0 < m) (hn : 0 < n)
    (hkT : 0 < kT) (hq : 0 < q)
    (edG0 : dG0 = GB - GA - m * muP - n * muE - r * muI - w * muW)
    (eUline : Uline = (-dG0) / (n * q) - m / n * kT * log 10 * ph / q + r / n * kT * lna / q) :
    GB - GA - m * (muP - kT * log 10 * ph) - n * (muE - q * Uline) - r * (muI + kT * lna) - w * muW + kT = kT := by
  subst eUline edG0
  field_simp
  ring

/-- The Gibbs energy for dissolving one atom of the bulk metal into an ion and z electrons is z·q·(UMs − U) + kT·ln a. -/
theorem dissolution_energy_eq_standard_potential_form (muE muI muBk U lna kT q z UMs muEl muIon : ℝ) (hkT : 0 < kT) (hq : 0 < q) (hz : 0 < z)
    (eUMs : UMs = (muI + z * muE - muBk) / (z * q)) (emuEl : muEl = muE - q * U)
    (emuIon : muIon = muI + kT * lna) :
    muIon + z * muEl - muBk = z * q * (UMs - U) + kT * lna := by
  subst emuIon emuEl eUMs
  field_simp
  ring

/-- The Gibbs energy for forming an adlayer from water on the clean surface is Dk − nu·q·(U + kT·ln 10·pH/q). Potential and pH enter it only through the combination in parentheses. -/
theorem adlayer_formation_energy_eq_combined_potential_form (GA GB muP muE muW ph U x1 kT q nu Dk muEl muH : ℝ) (hkT : 0 < kT) (hq : 0 < q)
    (hnu : 0 < nu) (eDk : Dk = GB - GA - x1 * muW + nu * (muP + muE))
    (emuEl : muEl = muE - q * U) (emuH : muH = muP - kT * log 10 * ph) :
    GB - GA - x1 * muW + nu * (muH + muEl) = Dk - nu * q * (U + kT * log 10 * ph / q) := by
  subst emuH emuEl eDk
  field_simp
  ring

end BoundaryLinesOfASurfacePourbaix
